import Mathlib

/-!
# Temperature dependence of the DRAM refresh rate

A DRAM cell loses its charge through thermally activated leakage with activation energy E, and the required refresh rate is proportional to the loss rate.

For a rate proportional to exp(−E/(k_B T)), let x = k_B T₀ ln 2/E, with T₀ the starting absolute temperature. The rate is 2ⁿ times its starting value at the temperature T₀/(1 − n x), where n is the number of doublings.

In a site model, the losses come from independent sites in thermal equilibrium, each with one inactive state of energy 0 and wt active states of energy E. Here t is the absolute temperature, en = E/k_B, and pt is the probability that a site is active at t.

With an added temperature-independent loss process, a is the rate of that process and b the initial rate of the activated losses. The activated share is b/(a + b).
-/

open Real

namespace TemperatureDependenceOfTheDramRefresh

/-- The temperature step from the n-th doubling of the refresh rate to the next, divided by the starting temperature, equals x/((1 − n x)(1 − (n + 1) x)). -/
theorem temperature_step_between_successive_doublings (n x : ℝ) (hn : 0 < n) (hx : 0 < x) (hne : 1 - (n + 1) * x ≠ 0) (hne1 : 1 - n * x ≠ 0)
    (hne2 : (1 - n * x) * (1 - (n + 1) * x) ≠ 0) :
    1 / (1 - (n + 1) * x) - 1 / (1 - n * x) = x / ((1 - n * x) * (1 - (n + 1) * x)) := by
  field_simp
  ring

/-- The derivative of the probability that a site is active with respect to the absolute temperature is en · pt · (1 − pt)/t². -/
theorem deriv_active_site_probability_wrt_temperature (t en wt pt : ℝ) (ht : 0 < t) (hen : 0 < en) (hwt : 0 < wt)
    (ept : pt = wt * exp ((-en) / t) / (1 + wt * exp ((-en) / t))) :
    deriv (fun t ↦ wt * exp ((-en) / t) / (1 + wt * exp ((-en) / t))) t = en * pt * (1 - pt) / t ^ 2 := by
  subst ept
  have hder : HasDerivAt (fun t ↦ wt * exp ((-en) / t) / (1 + wt * exp ((-en) / t))) _ t :=
    (((hasDerivAt_const _ (-en)).fun_div (hasDerivAt_id' _) (by positivity)).exp.const_mul wt).fun_div ((((hasDerivAt_const _ (-en)).fun_div (hasDerivAt_id' _) (by positivity)).exp.const_mul wt).const_add 1) (by positivity)
  rw [hder.deriv]
  field_simp
  ring

/-- If the activated loss rate grows by the factor 1 plus the reciprocal of its initial share, while the temperature-independent loss rate stays the same, the total loss rate doubles. -/
theorem total_loss_rate_doubles_with_athermal_loss (a b : ℝ) (ha : 0 < a) (hb : 0 < b) :
    a + b * (1 + 1 / (b / (a + b))) = 2 * (a + b) := by
  field_simp
  ring

end TemperatureDependenceOfTheDramRefresh
